import Mathlib

/-!
# Noise-induced order in a globally coupled array: the function u and the Stratonovich drift

Infinitely many electronic cells have dimensionless voltages x obeying dx = [f(x) − K(x − m)] dt + σ g(x) dW, with array average m, coupling K > 0 and an independent Wiener process W for each cell. The assumed characteristics are f = −x(1 + x²)² and g = 1 + x². In the theorems, s is the noise intensity σ², and derivatives are taken with respect to x.

Written as an Itô equation, the model has drift a(x) − K(x − m), where a = f + (2 − ν)(s/2)gg′, with ν = 1 for the Stratonovich reading and ν = 2 for the Itô reading. The stationary density depends on m through the factor exp(2Kmu/s), where u(x) is the integral of 1/g² from 0 to x. Both theorems are stated for x > 0.
-/

open Real

namespace NoiseInducedOrderInAGlobally

/-- For x > 0, the derivative of ½[arctan x + x/(1 + x²)], the closed form of u, is 1/g², where g = 1 + x². -/
theorem deriv_closed_form_u_eq_inv_g_sq (x g : ℝ) (hx : 0 < x) (eg : g = 1 + x ^ 2) :
    deriv (fun x ↦ (arctan x + x / (1 + x ^ 2)) / 2) x = 1 / g ^ 2 := by
  subst eg
  have hder : HasDerivAt (fun x ↦ (arctan x + x / (1 + x ^ 2)) / 2) _ x :=
    ((hasDerivAt_id' _).arctan.fun_add ((hasDerivAt_id' _).fun_div (((hasDerivAt_id' _).fun_pow 2).const_add 1) (by positivity))).div_const 2
  rw [hder.deriv]
  field_simp
  ring

/-- For x > 0 and noise intensity s > 0, the drift term a = f + (2 − ν)(s/2)gg′ in the Stratonovich reading, ν = 1, equals x(1 + x²)(s − 1 − x²). -/
theorem stratonovich_drift_factorization (x s : ℝ) (hx : 0 < x) (hs : 0 < s) :
    (-x) * (1 + x ^ 2) ^ 2 + (2 - 1) * (s / 2) * (1 + x ^ 2) * deriv (fun x ↦ 1 + x ^ 2) x = x * (1 + x ^ 2) * (s - 1 - x ^ 2) := by
  have hder : HasDerivAt (fun x ↦ 1 + x ^ 2) _ x :=
    ((hasDerivAt_id' _).fun_pow 2).const_add 1
  rw [hder.deriv]
  ring

end NoiseInducedOrderInAGlobally
